import Mathlib

/-!
# Bending of a thin ring: tangential displacement and a larger radius

A thin circular elastic ring, free of supports, vibrates by bending in its own plane. Displacements are small and the centre line keeps its length, so the derivative of the tangential displacement with respect to the polar angle is minus the outward radial displacement. The polar angle is t, in radians, and n is the mode number. The radial displacement at t is w = cos(n t), and the tangential displacement, positive towards increasing t, is −sin(n t)/n, both divided by the radial amplitude.

For a given mode, with cross-section and material unchanged, the frequency is proportional to R⁻², where R is the radius of the centre line. The relative increase of this radius is x = ΔR/R, and 1/(1 + x)² is the ratio of the new frequency to the old one.
-/

open Real

namespace BendingOfAThinRingTangential

/-- The tangential displacement −sin(n t)/n has the derivative −w with respect to the polar angle, where w = cos(n t) is the radial displacement. The two displacements thus satisfy the condition that the centre line keeps its length. -/
theorem deriv_tangential_displacement_eq_neg_radial (t n w : ℝ) (ht : 0 < t) (hn : 0 < n) (ew : w = cos (n * t)) :
    deriv (fun t ↦ (-sin (n * t)) / n) t = -w := by
  subst ew
  have hder : HasDerivAt (fun t ↦ (-sin (n * t)) / n) _ t :=
    ((hasDerivAt_id' _).const_mul n).sin.fun_neg.div_const n
  rw [hder.deriv]
  field_simp

/-- When the radius grows by the fraction x, the ratio of the new frequency to the old one equals 1 − 2x plus the exact remainder x²(3 + 2x)/(1 + x)². -/
theorem frequency_ratio_eq_linear_part_add_remainder (x : ℝ) (hx : 0 < x) :
    1 / (1 + x) ^ 2 = 1 - 2 * x + x ^ 2 * (3 + 2 * x) / (1 + x) ^ 2 := by
  field_simp
  ring

end BendingOfAThinRingTangential
